import Mathlib

/-!
# Bare fraction and thickness of a copper film with a suppressor layer

A flat, uniform copper film is partly covered by suppressor. Copper grows only on the bare area, and this growth buries suppressor. Suppressor adsorbs on the bare area from a solution of fixed surface concentration. At fixed potential the bare fraction u obeys du/dt = a·u·(1 − u) − s·u. Here a is the growth velocity on bare copper divided by the burial length, and s is the adsorption rate constant times the suppressor concentration at the surface.

After a potential step, t is the time since the step, w the bare fraction at the step, U the bare fraction at time t, and Y the exponential of the thickness deposited since the step divided by the burial length. For a hold at the breakdown potential, where a = s, t is the time since the film was fully bare and H is the bare fraction at time t.
-/

open Real

namespace BareFractionAndThicknessOfA

/-- For a ≠ s, the deposited thickness in units of the burial length, given by the logarithm of the closed expression for Y, increases at the rate a times the bare fraction U. -/
theorem deriv_scaled_thickness_eq_burial_rate_mul_bare_fraction (a s w t Y U : ℝ) (ha : 0 < a) (hs : 0 < s) (hw : 0 < w) (ht : 0 < t) (hne : a - s ≠ 0)
    (hne1 : Y ≠ 0) (eY : Y = 1 + a * w * (exp ((a - s) * t) - 1) / (a - s))
    (eU : U = w * exp ((a - s) * t) / Y) :
    deriv (fun t ↦ log (1 + a * w * (exp ((a - s) * t) - 1) / (a - s))) t = a * U := by
  subst eU eY
  have hder : HasDerivAt (fun t ↦ log (1 + a * w * (exp ((a - s) * t) - 1) / (a - s))) _ t :=
    ((((((hasDerivAt_id' _).const_mul (a - s)).exp.sub_const 1).const_mul (a * w)).div_const (a - s)).const_add 1).log (by positivity)
  rw [hder.deriv]
  field_simp

/-- The bare fraction 1/(1 + s·t) satisfies the balance of burial and adsorption at the breakdown potential, where a equals s. -/
theorem bare_fraction_at_breakdown_satisfies_balance (s t H : ℝ) (hs : 0 < s) (ht : 0 < t) (eH : H = 1 / (1 + s * t)) :
    deriv (fun t ↦ 1 / (1 + s * t)) t = s * H * (1 - H) - s * H := by
  subst eH
  have hder : HasDerivAt (fun t ↦ 1 / (1 + s * t)) _ t :=
    (hasDerivAt_const _ 1).fun_div (((hasDerivAt_id' _).const_mul s).const_add 1) (by positivity)
  rw [hder.deriv]
  field_simp
  ring

end BareFractionAndThicknessOfA
